import Mathlib

/-!
# Electron–phonon heat flow in a metal: Fermi factors and corrections to the classical phonon limit

Electrons in a metal film follow a Fermi function f at temperature T_e, and phonons of angular frequency ω follow the Bose function n at the lattice temperature T_l. The heat flow between them depends on the difference of the mode energy ħω·n(ω,T) at T_e and T_l. The high-temperature series of this energy is taken as given: k_B T − ħω/2 + (ħω)²/(12 k_B T) − (ħω)⁴/(720 (k_B T)³) + …

In the first theorem, x = ħω/(k_B T_e) and a = (ε − E_F)/(k_B T_e), where ε is the electron energy after emission of a phonon and E_F is the Fermi energy; a is taken as positive. In the other two theorems, x = ħω, a = k_B T_e and b = k_B T_l, all of them energies.
-/

open Real

namespace ElectronPhononHeatFlowInA

/-- The probability factor for an electron to drop from an occupied state at ε + ħω to an empty state at ε, f(ε + ħω)[1 − f(ε)], equals the difference f(ε) − f(ε + ħω) times the Bose function at the electron temperature. -/
theorem fermi_emission_factor_eq_difference_mul_bose (x a : ℝ) (hx : 0 < x) (ha : 0 < a) (hne : exp x - 1 ≠ 0) :
    1 / (exp (a + x) + 1) * (1 - 1 / (exp a + 1)) = (1 / (exp a + 1) - 1 / (exp (a + x) + 1)) / (exp x - 1) := by
  simp only [Real.exp_add, Real.exp_sub, Real.exp_neg]
  field_simp
  ring

/-- The difference of the mode energies at T_e and T_l, with the series kept up to the (ħω)² term, equals the classical value k_B(T_e − T_l) times 1 − (ħω)²/(12 k_B² T_e T_l). -/
theorem mode_energy_difference_with_first_correction (x a b : ℝ) (hx : 0 < x) (ha : 0 < a) (hb : 0 < b) :
    a - b + x ^ 2 / 12 * (1 / a - 1 / b) = (a - b) * (1 - x ^ 2 / (12 * a * b)) := by
  field_simp
  ring

/-- The (ħω)⁴ term of the series, taken at T_e minus its value at T_l, equals k_B(T_e − T_l) times (ħω)⁴(T_e² + T_e T_l + T_l²)/(720 k_B⁴ T_e³ T_l³). -/
theorem fourth_order_term_of_mode_energy_difference (x a b : ℝ) (hx : 0 < x) (ha : 0 < a) (hb : 0 < b) :
    (-x ^ 4) / 720 * (1 / a ^ 3 - 1 / b ^ 3) = (a - b) * x ^ 4 * (a ^ 2 + a * b + b ^ 2) / (720 * a ^ 3 * b ^ 3) := by
  field_simp
  ring

end ElectronPhononHeatFlowInA
